import Mathlib

/-!
# Mixing and site correlation in carbonitrides

A homogeneous carbonitride M(C,N) with full sublattices is formed from nC moles of MC and nN moles of MN. Its Gibbs energy is that of a regular solution: gC and gN are the molar Gibbs energies of pure MC and MN, u is RT, and L is the coefficient of the excess Gibbs energy L·y_C·y_N per mole of formula units. The site fractions are y_C = nC/(nC + nN) and y_N = nN/(nC + nN).

For (Ti,Nb)(C,N), the crystal is modelled as independent cells, each with one metal site and one nonmetal site. The statistical weights of the cell states TiC, TiN, NbC and NbN are a, b, c1 and d. Each weight is [M][X]/K_MX, the product of the dissolved contents divided by the solubility product of the pure compound MX.
-/

open Real

namespace MixingAndSiteCorrelationInCarbonitrides

/-- The derivative of the Gibbs energy of M(C,N) with respect to the amount of MC, at a fixed amount of MN, is gC + RT ln y_C + L y_N². -/
theorem partial_molar_gibbs_energy_carbide (nC nN u gC gN L : ℝ) (hnC : 0 < nC) (hnN : 0 < nN) (hu : 0 < u) :
    deriv (fun nC ↦ nC * gC + nN * gN + u * (nC * log (nC / (nC + nN)) + nN * log (nN / (nC + nN))) + L * nC * nN / (nC + nN)) nC = gC + u * log (nC / (nC + nN)) + L * (nN / (nC + nN)) ^ 2 := by
  have hder : HasDerivAt (fun nC ↦ nC * gC + nN * gN + u * (nC * log (nC / (nC + nN)) + nN * log (nN / (nC + nN))) + L * nC * nN / (nC + nN)) _ nC :=
    ((((hasDerivAt_id' _).mul_const gC).add_const (nN * gN)).fun_add ((((hasDerivAt_id' _).fun_mul (((hasDerivAt_id' _).fun_div ((hasDerivAt_id' _).add_const nN) (by positivity)).log (by positivity))).fun_add ((((hasDerivAt_const _ nN).fun_div ((hasDerivAt_id' _).add_const nN) (by positivity)).log (by positivity)).const_mul nN)).const_mul u)).fun_add ((((hasDerivAt_id' _).const_mul L).mul_const nN).fun_div ((hasDerivAt_id' _).add_const nN) (by positivity))
  rw [hder.deriv]
  field_simp
  ring

/-- The derivative of the Gibbs energy of M(C,N) with respect to the amount of MN, at a fixed amount of MC, is gN + RT ln y_N + L y_C². -/
theorem partial_molar_gibbs_energy_nitride (nC nN u gC gN L : ℝ) (hnC : 0 < nC) (hnN : 0 < nN) (hu : 0 < u) :
    deriv (fun nN ↦ nC * gC + nN * gN + u * (nC * log (nC / (nC + nN)) + nN * log (nN / (nC + nN))) + L * nC * nN / (nC + nN)) nN = gN + u * log (nN / (nC + nN)) + L * (nC / (nC + nN)) ^ 2 := by
  have hder : HasDerivAt (fun nN ↦ nC * gC + nN * gN + u * (nC * log (nC / (nC + nN)) + nN * log (nN / (nC + nN))) + L * nC * nN / (nC + nN)) _ nN :=
    ((((hasDerivAt_id' _).mul_const gN).const_add (nC * gC)).fun_add ((((((hasDerivAt_const _ nC).fun_div ((hasDerivAt_id' _).const_add nC) (by positivity)).log (by positivity)).const_mul nC).fun_add ((hasDerivAt_id' _).fun_mul (((hasDerivAt_id' _).fun_div ((hasDerivAt_id' _).const_add nC) (by positivity)).log (by positivity)))).const_mul u)).fun_add (((hasDerivAt_id' _).const_mul (L * nC)).fun_div ((hasDerivAt_id' _).const_add nC) (by positivity))
  rw [hder.deriv]
  field_simp
  ring

/-- The weight of TiC times the sum of all four weights, minus the total weight of the Ti states times that of the C states, equals the product of the TiC and NbN weights minus the product of the TiN and NbC weights. -/
theorem ti_c_correlation_from_cell_weights (a b c1 d : ℝ) (ha : 0 < a) (hb : 0 < b) (hc1 : 0 < c1) (hd : 0 < d) :
    a * (a + b + c1 + d) - (a + b) * (a + c1) = a * d - b * c1 := by
  ring

end MixingAndSiteCorrelationInCarbonitrides
